import Mathlib

/-!
# Pair energy and static structure factor of the free electron gas

Non-interacting electrons of mass ms fill a Fermi sphere of radius kf in their spin-unpolarised ground state; hb is ħ, and vF = hb·kf/ms is the Fermi velocity. A density fluctuation of wave number qq, directed along z, excites particle–hole pairs. The initial wave vector of an electron has z component kf·t, and x = qq/(2·kf).

The static structure factor S is the integral of the dynamic structure factor over positive frequencies ω. In three dimensions, for 0 < x < 1, this spectrum has two branches in u = ω/(qq·vF). The linear branch, 0 < u < 1 − x, has area A₁ = 3x(1 − x)²/2, and the parabolic branch, 1 − x < u < 1 + x, has area A₂ = 3x² − 2x³. These areas are taken as given, and S = A₁ + A₂.
-/

open Real

namespace PairEnergyAndStaticStructureFactor

/-- For positive kf, ms, hb and qq, the kinetic energy of an electron changes by hb·qq·vF·(t + qq/(2·kf)) when the z component of its wave vector goes from kf·t to kf·t + qq. -/
theorem particle_hole_excitation_energy (t kf ms hb qq : ℝ) (hkf : 0 < kf) (hms : 0 < ms) (hhb : 0 < hb) (hqq : 0 < qq) :
    hb ^ 2 * ((kf * t + qq) ^ 2 - (kf * t) ^ 2) / (2 * ms) = hb * qq * (hb * kf / ms) * (t + qq / (2 * kf)) := by
  field_simp
  ring

/-- The expressions 3x(1 − x)²/2 and 3x² − 2x³ for the areas of the linear and parabolic branches add up to 3x/2 − x³/2. -/
theorem sum_of_linear_and_parabolic_branch_areas (x : ℝ) (hx : 0 < x) :
    3 * x * (1 - x) ^ 2 / 2 + 3 * x ^ 2 - 2 * x ^ 3 = 3 * x / 2 - x ^ 3 / 2 := by
  ring

end PairEnergyAndStaticStructureFactor
